import Mathlib

/-!
# Fixed points and weak disorder of the Potts model on the diamond lattice

On the diamond lattice, a cell of two parallel two-bond paths renormalises to one bond. The recursions below are premises. Potts spins have qq states (real, positive); a bond of coupling K has weight z²=exp(K) for equal spins and 1 otherwise. The fixed-point condition is z(2z²+qq−2)=z⁴+qq−1, and qz is the number of states for which z>1 is critical.

Weak independent deviations of the couplings from criticality have mean mb and variance vv. To second order, counting mb as of order vv, one step maps these to lamz·mb−lamz·vv/(2(z²−1)) and lamz²·vv/4. Here lamz=(2z/(z+1))² is the growth factor of a uniform shift, and kapz=(z+1)/(2(z−1)(2z+1)) is the rise of the critical mean coupling per unit variance.

In the diluted lattice at zero temperature, bonds are independently present with probability p, and Pone=1−(1−p²)² is the probability that a cell connects its ends.
-/

open Real

namespace FixedPointsAndWeakDisorderOf

/-- The difference z⁴ + qq − 1 − z(2z² + qq − 2) between the two sides of the pure fixed-point condition factorises as (z − 1)((z − 1)²(z + 1) − qq). -/
theorem fixed_point_condition_factorises (z qq : ℝ) (hz : 0 < z) (hqq : 0 < qq) :
    z ^ 4 + qq - 1 - z * (2 * z ^ 2 + qq - 2) = (z - 1) * ((z - 1) ^ 2 * (z + 1) - qq) := by
  ring

/-- At the critical point, where qz = (z − 1)²(z + 1), the weight 2z² + qz − 2 of a two-bond path with unequal end spins equals (z + 1)²(z − 1). -/
theorem unequal_spin_path_weight_at_criticality (z qz : ℝ) (hz : 0 < z) (eqz : qz = (z - 1) ^ 2 * (z + 1)) :
    2 * z ^ 2 + qz - 2 = (z + 1) ^ 2 * (z - 1) := by
  subst eqz
  ring

/-- For positive z ≠ 1, one step of the second-order recursion for the mean and variance multiplies the combination mb − kapz·vv by the pure growth factor lamz. -/
theorem shifted_mean_coupling_scales_by_pure_growth_factor (vv mb z kapz lamz : ℝ) (hvv : 0 < vv) (hz : 0 < z) (hne : 2 * (z - 1) * (2 * z + 1) ≠ 0)
    (hne1 : 2 * (z ^ 2 - 1) ≠ 0) (ekapz : kapz = (z + 1) / (2 * (z - 1) * (2 * z + 1)))
    (elamz : lamz = (2 * z / (z + 1)) ^ 2) :
    lamz * mb - lamz * vv / (2 * (z ^ 2 - 1)) - kapz * lamz ^ 2 / 4 * vv = lamz * (mb - kapz * vv) := by
  subst elamz ekapz
  grind

/-- In the diluted lattice, the change Pone − p of the bond probability in one renormalisation step equals p(1 − p)(p² + p − 1). -/
theorem bond_probability_change_factorises (p Pone : ℝ) (hp : 0 < p) (ePone : Pone = 1 - (1 - p ^ 2) ^ 2) :
    Pone - p = p * (1 - p) * (p ^ 2 + p - 1) := by
  subst ePone
  ring

end FixedPointsAndWeakDisorderOf
